import Mathlib

/-!
# Small polarons with spin: site occupation and hopping energy

Small polarons occupy equivalent sites, each with one orbital for up to two carriers of opposite spin. A site with m carriers and vibrational coordinate x has elastic energy stiff·x²/2 and coupling energy −Ac·m·x; xx is a value of x. Double occupation costs the bare repulsion Ub, or Ur = Ub − Ac²/stiff after relaxation.

With chemical potential μ and relaxed one-carrier energy E, z = exp((μ − E)/kT) and y = exp(−Ur/kT). The mean number of carriers per site is occ, called cc for y = 0 and c2 for y = 1. Positive numbers a and b place cc between 0 and 1 and c2 between 0 and 2.

For a hop from site i to site j, mi and mj are the initial carrier numbers, xi1 and xj1 the corresponding mean coordinates, and before and after the pair's coupling plus repulsion energies.
-/

open Real

namespace SmallPolaronsWithSpinSiteOccupation

/-- The elastic plus coupling energy of a singly occupied site is a parabola of unchanged stiffness, with its minimum shifted to Ac/stiff and lowered by Ac²/(2·stiff). -/
theorem polaron_energy_complete_square (Ac stiff xx : ℝ) (hAc : 0 < Ac) (hstiff : 0 < stiff) (hxx : 0 < xx) :
    stiff * xx ^ 2 / 2 - Ac * xx = stiff * (xx - Ac / stiff) ^ 2 / 2 - Ac ^ 2 / (2 * stiff) := by
  field_simp
  ring

/-- For the one-site partition function 1 + 2z + yz², z times the derivative of its logarithm with respect to z equals the mean occupation (2z + 2yz²)/(1 + 2z + yz²). -/
theorem mean_occupation_from_log_partition_function (z y occ : ℝ) (hz : 0 < z) (hy : 0 < y)
    (eocc : occ = (2 * z + 2 * y * z ^ 2) / (1 + 2 * z + y * z ^ 2)) :
    z * deriv (fun z ↦ log (1 + 2 * z + y * z ^ 2)) z = occ := by
  subst eocc
  have hder : HasDerivAt (fun z ↦ log (1 + 2 * z + y * z ^ 2)) _ z :=
    ((((hasDerivAt_id' _).const_mul 2).const_add 1).fun_add (((hasDerivAt_id' _).fun_pow 2).const_mul y)).log (by positivity)
  rw [hder.deriv]
  ring

/-- With double occupation excluded (y = 0), the value z = cc/(2(1 − cc)) gives a mean occupation of cc carriers per site. -/
theorem occupation_without_double_occupancy (a b cc : ℝ) (ha : 0 < a) (hb : 0 < b)
    (hne : 1 + 2 * (cc / (2 * (1 - cc))) + 0 * (cc / (2 * (1 - cc))) ^ 2 ≠ 0)
    (hne1 : 2 * (1 - cc) ≠ 0) (ecc : cc = a / (a + b)) :
    (2 * (cc / (2 * (1 - cc))) + 2 * 0 * (cc / (2 * (1 - cc))) ^ 2) / (1 + 2 * (cc / (2 * (1 - cc))) + 0 * (cc / (2 * (1 - cc))) ^ 2) = cc := by
  subst ecc
  grind

/-- With zero relaxed repulsion (y = 1), the value z = c2/(2 − c2) gives a mean occupation of c2 carriers per site. -/
theorem occupation_at_zero_relaxed_repulsion (a b c2 : ℝ) (ha : 0 < a) (hb : 0 < b)
    (hne : 1 + 2 * (c2 / (2 - c2)) + 1 * (c2 / (2 - c2)) ^ 2 ≠ 0) (hne1 : 2 - c2 ≠ 0)
    (ec2 : c2 = 2 * a / (a + b)) :
    (2 * (c2 / (2 - c2)) + 2 * 1 * (c2 / (2 - c2)) ^ 2) / (1 + 2 * (c2 / (2 - c2)) + 1 * (c2 / (2 - c2)) ^ 2) = c2 := by
  subst ec2
  grind

/-- For a hop between two sites that both hold carriers beforehand, with Ur positive and the coordinates fixed at their initial means, the coupling plus repulsion energy changes by Ac²/stiff + Ur·(mj − mi + 1). -/
theorem hop_energy_change_at_fixed_mean_coordinates (Ac stiff mi mj Ur Ub xi1 xj1 after before : ℝ) (hAc : 0 < Ac) (hstiff : 0 < stiff)
    (hmi : 0 < mi) (hmj : 0 < mj) (hUr : 0 < Ur) (eUb : Ub = Ur + Ac ^ 2 / stiff)
    (exi1 : xi1 = mi * Ac / stiff) (exj1 : xj1 = mj * Ac / stiff)
    (eafter : after = (-Ac) * (mi - 1) * xi1 - Ac * (mj + 1) * xj1 + Ub * (mi - 1) * (mi - 2) / 2 + Ub * (mj + 1) * mj / 2)
    (ebefore : before = (-Ac) * mi * xi1 - Ac * mj * xj1 + Ub * mi * (mi - 1) / 2 + Ub * mj * (mj - 1) / 2) :
    after - before = Ac ^ 2 / stiff + Ur * (mj - mi + 1) := by
  subst ebefore eafter exj1 exi1 eUb
  ring

end SmallPolaronsWithSpinSiteOccupation
